import Mathlib

/-!
# Curvature of a coherent film on a membrane of comparable thickness

A coherent (001) film on a (001) membrane, both cubic crystals, bends under its mismatch strain. The rim is free, elasticity is linear, normals stay straight, and the deflection is small.

In either layer, C11 and C12 are the elastic constants, ep is the equal in-plane strain along both cube axes, and ez is the strain along the layer normal, where the normal stress vanishes.

For the bilayer, hsub is the membrane thickness, er the film thickness divided by hsub, Ms the biaxial modulus of the membrane, and mr the film's biaxial modulus divided by Ms. The mismatch s is the in-plane elastic strain of a film matched to an unstrained membrane, positive in tension. kform is the curvature, positive with the film on the concave face, D the polynomial in its denominator, and Fval the tensile force in the film per unit length of cut.
-/

open Real

namespace CurvatureOfACoherentFilmOn

/-- For equal in-plane strains and zero normal stress along the layer normal, the elastic energy per volume of a cubic crystal is the biaxial modulus C11 + C12 − 2·C12²/C11 times the square of the in-plane strain. -/
theorem elastic_energy_density_eq_biaxial_modulus_mul_strain_sq (C11 C12 ep ez : ℝ) (hC11 : 0 < C11) (hC12 : 0 < C12) (eez : ez = (-2) * C12 * ep / C11) :
    C11 * (2 * ep ^ 2 + ez ^ 2) / 2 + C12 * (ep ^ 2 + 2 * ep * ez) = (C11 + C12 - 2 * C12 ^ 2 / C11) * ep ^ 2 := by
  subst eez
  field_simp
  ring

/-- The curvature kform and the film force Fval that balances the moments at this curvature satisfy the condition of equal total strain in film and membrane at the interface. -/
theorem curvature_and_film_force_satisfy_bonding_condition (er mr hsub Ms s D kform Fval : ℝ) (her : 0 < er) (hmr : 0 < mr) (hhsub : 0 < hsub)
    (hMs : 0 < Ms)
    (eD : D = 1 + 4 * mr * er + 6 * mr * er ^ 2 + 4 * mr * er ^ 3 + mr ^ 2 * er ^ 4)
    (ekform : kform = 6 * s * mr * er * (1 + er) / (hsub * D))
    (eFval : Fval = kform * Ms * hsub ^ 2 * (1 + mr * er ^ 3) / (6 * (1 + er))) :
    Fval * (1 + mr * er) / (Ms * hsub * mr * er) = s - kform * hsub * (1 + er) / 2 := by
  subst eFval ekform eD
  field_simp
  ring

/-- The curvature formula keeps its value when the thickness ratio and the modulus ratio are inverted and the membrane thickness is replaced by the film thickness er·hsub, with s unchanged. -/
theorem curvature_formula_invariant_under_layer_exchange (er mr hsub s D kform : ℝ) (her : 0 < er) (hmr : 0 < mr) (hhsub : 0 < hsub)
    (eD : D = 1 + 4 * mr * er + 6 * mr * er ^ 2 + 4 * mr * er ^ 3 + mr ^ 2 * er ^ 4)
    (ekform : kform = 6 * s * mr * er * (1 + er) / (hsub * D)) :
    6 * s * (1 / mr) * (1 / er) * (1 + 1 / er) / (er * hsub * (1 + 4 / (mr * er) + 6 / (mr * er ^ 2) + 4 / (mr * er ^ 3) + 1 / (mr ^ 2 * er ^ 4))) = kform := by
  subst ekform eD
  field_simp
  ring

/-- For equal biaxial moduli of film and membrane, the curvature formula reduces to 6·s·er/(hsub·(1 + er)³). -/
theorem curvature_formula_for_equal_moduli (er hsub s : ℝ) (her : 0 < er) (hhsub : 0 < hsub) :
    6 * s * 1 * er * (1 + er) / (hsub * (1 + 4 * 1 * er + 6 * 1 * er ^ 2 + 4 * 1 * er ^ 3 + 1 ^ 2 * er ^ 4)) = 6 * s * er / (hsub * (1 + er) ^ 3) := by
  field_simp
  ring

/-- The factor er/(1 + er)³, which carries the dependence of the equal-moduli curvature on the thickness ratio, has the derivative (1 − 2·er)/(1 + er)⁴ with respect to er. -/
theorem deriv_equal_moduli_curvature_factor (er : ℝ) (her : 0 < er) :
    deriv (fun er ↦ er / (1 + er) ^ 3) er = (1 - 2 * er) / (1 + er) ^ 4 := by
  have hder : HasDerivAt (fun er ↦ er / (1 + er) ^ 3) _ er :=
    (hasDerivAt_id' _).fun_div (((hasDerivAt_id' _).const_add 1).fun_pow 3) (by positivity)
  rw [hder.deriv]
  field_simp
  ring

end CurvatureOfACoherentFilmOn
